import Mathlib

/-!
# Field-induced band mixing in a two-band chain on a discrete k-mesh

An insulating two-band chain of period a holds independent electrons of charge −e at zero temperature. A static field 𝓔 mixes the conduction state into the valence state (1, −exp(iθ))/√2 with real amplitude ep. With the field coupled through the Berry phase on a mesh of spacing h in κ = ka, the energy change per spin at one mesh point is taken as Dl·ep² + g0·ep.

Dl is the transition energy Δ between the bands at that point. g0 is the whole linear coefficient e𝓔a·g_h, where g_h = [tan(δ₊/2) + tan(δ₋/2)]/h, with δ± = ±[θ(κ±h) − θ(κ)], is the mesh value of dθ/dκ. Both Dl and g0 are assumed positive. Equating the zone-averaged stationary energy change for both spins to −α𝓔²/2 gives the polarisability α per cell.
-/

open Real

namespace FieldInducedBandMixingInA

/-- The derivative of the energy change per spin, Dl·ep² + g0·ep, with respect to the mixing amplitude ep vanishes at ep = −g0/(2·Dl). -/
theorem energy_stationary_at_induced_amplitude (g0 Dl : ℝ) (hg0 : 0 < g0) (hDl : 0 < Dl) :
    deriv (fun ep ↦ Dl * ep ^ 2 + g0 * ep) ((-g0) / (2 * Dl)) = 0 := by
  have hder : HasDerivAt (fun ep ↦ Dl * ep ^ 2 + g0 * ep) _ ((-g0) / (2 * Dl)) :=
    (((hasDerivAt_id' _).fun_pow 2).const_mul Dl).fun_add ((hasDerivAt_id' _).const_mul g0)
  rw [hder.deriv]
  grind

/-- At the mixing amplitude ep = −g0/(2·Dl), the energy change for both spins, 2·(Dl·ep² + g0·ep), equals −g0²/(2·Dl). -/
theorem energy_change_for_both_spins_at_induced_amplitude (g0 Dl : ℝ) (hg0 : 0 < g0) (hDl : 0 < Dl) :
    2 * (Dl * ((-g0) / (2 * Dl)) ^ 2 + g0 * ((-g0) / (2 * Dl))) = (-g0 ^ 2) / (2 * Dl) := by
  field_simp
  ring

end FieldInducedBandMixingInA
